import Mathlib

/-!
# Gaussian radial depletion of the precursor in a planetary reactor

Gas flows radially outward between a floor and a ceiling a distance hv apart, with total volume flow Qv; r is the distance from the reactor axis. The flow is steady, axisymmetric, isothermal and developed, so the radial velocity is u = Qv·wz/(2π·r·hv). Here wz = 6z(1 − z), and z is the height above the floor divided by hv. A dilute precursor of diffusivity Dv moves radially by convection and vertically by diffusion. The floor absorbs it perfectly; the ceiling absorbs none.

For a concentration profile of fixed vertical shape, lv is the dimensionless decay constant: the flux into the floor is lv·Dv/hv times the flow-weighted mean density. The theorems treat lv as any positive number and concern the radial factor E(r) = exp(−lv·π·Dv·r²/(Qv·hv)). The quantities z, r, Qv, Dv and hv are positive.
-/

open Real

namespace GaussianRadialDepletionOfThePrecursor

/-- For the parabolic velocity profile, the convective term u·dE/dr of the Gaussian radial factor equals −lv·Dv·wz/hv² times E. The coefficient of E does not depend on the radius. -/
theorem radial_convection_of_gaussian_factor (z r Qv Dv hv lv wz : ℝ) (hz : 0 < z) (hr : 0 < r) (hQv : 0 < Qv) (hDv : 0 < Dv)
    (hhv : 0 < hv) (hlv : 0 < lv) (ewz : wz = 6 * z * (1 - z)) :
    Qv * wz / (2 * π * r * hv) * deriv (fun r ↦ exp ((-lv) * π * Dv * r ^ 2 / (Qv * hv))) r = (-lv) * Dv * wz / hv ^ 2 * exp ((-lv) * π * Dv * r ^ 2 / (Qv * hv)) := by
  subst ewz
  have hder : HasDerivAt (fun r ↦ exp ((-lv) * π * Dv * r ^ 2 / (Qv * hv))) _ r :=
    ((((hasDerivAt_id' _).fun_pow 2).const_mul ((-lv) * π * Dv)).div_const (Qv * hv)).exp
  rw [hder.deriv]
  field_simp
  ring

/-- The Gaussian E, taken as the flow-weighted mean density, satisfies the precursor balance of an annulus: Qv·dE/dr equals minus the circumference 2πr times the floor flux lv·Dv·E/hv. -/
theorem gaussian_satisfies_annulus_balance (r Qv Dv hv lv : ℝ) (hr : 0 < r) (hQv : 0 < Qv) (hDv : 0 < Dv) (hhv : 0 < hv)
    (hlv : 0 < lv) :
    Qv * deriv (fun r ↦ exp ((-lv) * π * Dv * r ^ 2 / (Qv * hv))) r = (-2) * π * r * lv * Dv / hv * exp ((-lv) * π * Dv * r ^ 2 / (Qv * hv)) := by
  have hder : HasDerivAt (fun r ↦ exp ((-lv) * π * Dv * r ^ 2 / (Qv * hv))) _ r :=
    ((((hasDerivAt_id' _).fun_pow 2).const_mul ((-lv) * π * Dv)).div_const (Qv * hv)).exp
  rw [hder.deriv]
  field_simp
  ring

end GaussianRadialDepletionOfThePrecursor
